import Mathlib

/-!
# Decomposition pressure of a binary nitride

A nitride forms by M(s) + (x/2) N₂(g) → MNₓ(s). Both solids are pure, of fixed composition, with pressure-independent Gibbs energies. Nitrogen is ideal, at pressure p; y = p/p°, with p° the standard pressure. The temperature is t, the gas constant r, and w = r·t. The standard molar Gibbs energies of metal, nitride and N₂ are gM, gMN and gN. The formation Gibbs energy is ΔGf = gMN − gM − x·gN/2, and g = ΔGf/(r·t). The formation enthalpy h1 and entropy s1 are constant: ΔGf = h1 − t·s1.

At fixed temperature and pressure, q moles of nitride form from initially a moles of metal and b moles of N₂. Alternatively, nitride releases nitrogen into a sealed, initially gas-free vessel of volume V at fixed temperature, changing the Helmholtz energy by ΔF; solid volumes are neglected. Metal, nitride and gas coexist at the decomposition pressure p_dec.
-/

open Real

namespace DecompositionPressureOfABinaryNitride

/-- The derivative of the total Gibbs energy of metal, nitride and gas with respect to the amount q of nitride formed is ΔGf − (x/2)·w·ln y, independent of q. -/
theorem gibbs_energy_slope_in_nitride_formed (x y w a b q gM gMN gN : ℝ) (hx : 0 < x) (hy : 0 < y) (hw : 0 < w) (ha : 0 < a)
    (hb : 0 < b) (hq : 0 < q) :
    deriv (fun q ↦ (a - q) * gM + q * gMN + (b - x * q / 2) * (gN + w * log y)) q = gMN - gM - x * gN / 2 - x * w * log y / 2 := by
  have hder : HasDerivAt (fun q ↦ (a - q) * gM + q * gMN + (b - x * q / 2) * (gN + w * log y)) _ q :=
    ((((hasDerivAt_id' _).const_sub a).mul_const gM).fun_add ((hasDerivAt_id' _).mul_const gMN)).fun_add (((((hasDerivAt_id' _).const_mul x).div_const 2).const_sub b).mul_const (gN + w * log y))
  rw [hder.deriv]
  ring

/-- In the sealed vessel, the scaled Helmholtz energy change ΔF/(p°V) = y·(−2g/x + ln y − 1) has derivative ln y − 2g/x with respect to the pressure ratio y. -/
theorem scaled_helmholtz_energy_slope_in_pressure_ratio (x y g : ℝ) (hx : 0 < x) (hy : 0 < y) :
    deriv (fun y ↦ y * ((-2) * g / x + log y - 1)) y = log y - 2 * g / x := by
  have hder : HasDerivAt (fun y ↦ y * ((-2) * g / x + log y - 1)) _ y :=
    (hasDerivAt_id' _).fun_mul ((((hasDerivAt_id' _).log (by positivity)).const_add ((-2) * g / x)).sub_const 1)
  rw [hder.deriv]
  field_simp
  ring

/-- The expression ln y − 2g/x for the slope of the scaled Helmholtz energy is zero at y = exp(2g/x), the value of p_dec/p°. -/
theorem helmholtz_slope_vanishes_at_decomposition_pressure (x g : ℝ) (hx : 0 < x) :
    log (exp (2 * g / x)) - 2 * g / x = 0 := by
  norm_num

/-- With constant formation enthalpy and entropy, ln(p_dec/p°) = 2·(h1 − t·s1)/(x·r·t) has derivative −2·h1/(x·r·t²) with respect to the temperature t. -/
theorem log_decomposition_pressure_slope_in_temperature (x t r h1 s1 : ℝ) (hx : 0 < x) (ht : 0 < t) (hr : 0 < r) :
    deriv (fun t ↦ 2 * (h1 - t * s1) / (x * r * t)) t = (-2) * h1 / (x * r * t ^ 2) := by
  have hder : HasDerivAt (fun t ↦ 2 * (h1 - t * s1) / (x * r * t)) _ t :=
    ((((hasDerivAt_id' _).mul_const s1).const_sub h1).const_mul 2).fun_div ((hasDerivAt_id' _).const_mul (x * r)) (by positivity)
  rw [hder.deriv]
  field_simp
  ring

end DecompositionPressureOfABinaryNitride
